import Mathlib

/-!
# Sweep-out of a plasma from a p-i-n diode

A constant reverse current density J sweeps a uniform plasma of n electrons and n holes per volume out of a diode. The model is one-dimensional, with sharp fronts, constant mobilities in the plasma, and no diffusion, recombination or generation. Donor charge is neglected in the plasma and in the hole balance. The left front recedes from the p⁺ contact, the right front from the n⁺ contact.

q is the elementary charge, mup the hole mobility, b the electron mobility divided by mup, and p the hole density in the layer behind the left front.

In the line fit, x, y, z are one front's measured distances from its contact at times k1, k2, k3. In the logarithms, x and y are the left and right front speeds. For the layer's field, x is the distance from the p⁺ contact, v the left front's speed, t time, rho the uniform charge density and ep the permittivity; the field vanishes at the front.
-/

open Real

namespace SweepOutOfAPlasmaFrom

/-- The electron drift speed b·mup·E in the plasma field E = J/(q·n·(b + 1)·mup) equals b·J/((b + 1)·q·n). This is the speed of the left front. -/
theorem left_front_speed_eq_electron_drift_speed (b mup q n J : ℝ) (hb : 0 < b) (hmup : 0 < mup) (hq : 0 < q) (hn : 0 < n) (hJ : 0 < J) :
    b * mup * (J / (q * n * (b + 1) * mup)) = b * J / ((b + 1) * q * n) := by
  field_simp

/-- At the left front, the hole charge removed per area and time equals the hole current density in the layer minus that in the plasma. The hole current density in the layer is J less the displacement current density of a layer with charge density q·p. -/
theorem hole_balance_at_left_front (b q n J p : ℝ) (hb : 0 < b) (hq : 0 < q) (hn : 0 < n) (hJ : 0 < J) (hp : 0 < p) :
    q * (n - p) * (b * J / ((b + 1) * q * n)) - (J - q * p * (b * J / ((b + 1) * q * n)) - J / (b + 1)) = 0 := by
  field_simp
  ring

/-- For a line through the origin fitted by least squares to three readings, the squared derivatives of the fitted speed with respect to the measured positions add up to one over the sum of the squared times. -/
theorem sum_sq_sensitivities_of_fitted_speed (x y z k1 k2 k3 : ℝ) (hx : 0 < x) (hy : 0 < y) (hz : 0 < z) (hk1 : 0 < k1) (hk2 : 0 < k2)
    (hk3 : 0 < k3) :
    (deriv (fun x ↦ (k1 * x + k2 * y + k3 * z) / (k1 ^ 2 + k2 ^ 2 + k3 ^ 2)) x) ^ 2 + (deriv (fun y ↦ (k1 * x + k2 * y + k3 * z) / (k1 ^ 2 + k2 ^ 2 + k3 ^ 2)) y) ^ 2 + (deriv (fun z ↦ (k1 * x + k2 * y + k3 * z) / (k1 ^ 2 + k2 ^ 2 + k3 ^ 2)) z) ^ 2 = 1 / (k1 ^ 2 + k2 ^ 2 + k3 ^ 2) := by
  have hder1 : HasDerivAt (fun x ↦ (k1 * x + k2 * y + k3 * z) / (k1 ^ 2 + k2 ^ 2 + k3 ^ 2)) _ x :=
    ((((hasDerivAt_id' _).const_mul k1).add_const (k2 * y)).add_const (k3 * z)).div_const (k1 ^ 2 + k2 ^ 2 + k3 ^ 2)
  have hder2 : HasDerivAt (fun y ↦ (k1 * x + k2 * y + k3 * z) / (k1 ^ 2 + k2 ^ 2 + k3 ^ 2)) _ y :=
    ((((hasDerivAt_id' _).const_mul k2).const_add (k1 * x)).add_const (k3 * z)).div_const (k1 ^ 2 + k2 ^ 2 + k3 ^ 2)
  have hder3 : HasDerivAt (fun z ↦ (k1 * x + k2 * y + k3 * z) / (k1 ^ 2 + k2 ^ 2 + k3 ^ 2)) _ z :=
    (((hasDerivAt_id' _).const_mul k3).const_add (k1 * x + k2 * y)).div_const (k1 ^ 2 + k2 ^ 2 + k3 ^ 2)
  rw [hder1.deriv, hder2.deriv, hder3.deriv]
  field_simp

/-- The squared derivatives of the logarithm of the mobility ratio x/y with respect to the two front speeds add up to 1/x² + 1/y². -/
theorem sum_sq_sensitivities_of_log_mobility_ratio (x y : ℝ) (hx : 0 < x) (hy : 0 < y) :
    (deriv (fun x ↦ log (x / y)) x) ^ 2 + (deriv (fun y ↦ log (x / y)) y) ^ 2 = 1 / x ^ 2 + 1 / y ^ 2 := by
  have hder1 : HasDerivAt (fun x ↦ log (x / y)) _ x :=
    ((hasDerivAt_id' _).div_const y).log (by positivity)
  have hder2 : HasDerivAt (fun y ↦ log (x / y)) _ y :=
    ((hasDerivAt_const _ x).fun_div (hasDerivAt_id' _) (by positivity)).log (by positivity)
  rw [hder1.deriv, hder2.deriv]
  field_simp
  ring

/-- The squared derivatives of the logarithm of the plasma density J/(q·(x + y)) with respect to the two front speeds add up to 2/(x + y)². -/
theorem sum_sq_sensitivities_of_log_plasma_density (q J x y : ℝ) (hq : 0 < q) (hJ : 0 < J) (hx : 0 < x) (hy : 0 < y) :
    (deriv (fun x ↦ log (J / (q * (x + y)))) x) ^ 2 + (deriv (fun y ↦ log (J / (q * (x + y)))) y) ^ 2 = 2 / (x + y) ^ 2 := by
  have hder1 : HasDerivAt (fun x ↦ log (J / (q * (x + y)))) _ x :=
    ((hasDerivAt_const _ J).fun_div (((hasDerivAt_id' _).add_const y).const_mul q) (by positivity)).log (by positivity)
  have hder2 : HasDerivAt (fun y ↦ log (J / (q * (x + y)))) _ y :=
    ((hasDerivAt_const _ J).fun_div (((hasDerivAt_id' _).const_add x).const_mul q) (by positivity)).log (by positivity)
  rw [hder1.deriv, hder2.deriv]
  field_simp
  ring

/-- At a fixed point in the layer, the time derivative of the permittivity times the field magnitude rho·(v·t − x)/ep is rho·v. This is the displacement current density. -/
theorem displacement_current_density_in_layer (v x rho ep t : ℝ) (hv : 0 < v) (hx : 0 < x) (hrho : 0 < rho) (hep : 0 < ep) (ht : 0 < t) :
    deriv (fun t ↦ ep * rho * (v * t - x) / ep) t = rho * v := by
  have hder : HasDerivAt (fun t ↦ ep * rho * (v * t - x) / ep) _ t :=
    ((((hasDerivAt_id' _).const_mul v).sub_const x).const_mul (ep * rho)).div_const ep
  rw [hder.deriv]
  field_simp

end SweepOutOfAPlasmaFrom
